import Mathlib

/-!
# Hyperfine levels of hydrogen and deuterium: weak-field slope and low-temperature susceptibility

An s electron couples to a nuclear spin I (1/2 for hydrogen, 1 for deuterium) in a magnetic field B through H = A I·S + gμ_B B S_z, with A > 0 and no nuclear Zeeman term. The zero-field splitting is Δ = A(I+1/2). With x = gμ_B B/Δ and u = m/(I+1/2), where m is the total spin projection, the levels for |u| < 1 are −A/4 ± (Δ/2)f, where f = √(1+2ux+x²).

At temperature Θ, let y = Δ/(k_BΘ) and w = exp(−y). The zero-field susceptibilities per atom, in units of χ₀ = (gμ_B)²/(4Δ), are taken as given: 2(wy+1−w)/(1+3w) for hydrogen and ((1+10w)y+16(1−w))/(9(1+2w)) for deuterium. At low temperature they are expanded in the Boltzmann factor w, with y held fixed as an independent variable.
-/

open Real

namespace HyperfineLevelsOfHydrogenAndDeuterium

/-- For u > 0, the derivative of the level factor f = √(1+2ux+x²) with respect to the reduced field x equals u at x = 0. -/
theorem level_factor_slope_at_zero_field (u : ℝ) (hu : 0 < u) :
    deriv (fun x ↦ √(1 + 2 * u * x + x ^ 2)) 0 = u := by
  have hder : HasDerivAt (fun x ↦ √(1 + 2 * u * x + x ^ 2)) _ 0 :=
    ((((hasDerivAt_id' _).const_mul (2 * u)).const_add 1).fun_add ((hasDerivAt_id' _).fun_pow 2)).sqrt (by positivity)
  rw [hder.deriv]
  norm_num

/-- With the Boltzmann factor w set to 0, the hydrogen expression for χ/χ₀ equals 2, independent of the reduced inverse temperature y. -/
theorem hydrogen_susceptibility_zeroth_order_is_plateau (y : ℝ) (hy : 0 < y) :
    2 * (0 * y + 1 - 0) / (1 + 3 * 0) = 2 := by
  ring

/-- At fixed y > 0, the derivative of the hydrogen expression for χ/χ₀ with respect to the Boltzmann factor w equals 2(y − 4) at w = 0. -/
theorem hydrogen_susceptibility_first_order_coefficient (y : ℝ) (hy : 0 < y) :
    deriv (fun w ↦ 2 * (w * y + 1 - w) / (1 + 3 * w)) 0 = 2 * (y - 4) := by
  have hder : HasDerivAt (fun w ↦ 2 * (w * y + 1 - w) / (1 + 3 * w)) _ 0 :=
    (((((hasDerivAt_id' _).mul_const y).add_const 1).fun_sub (hasDerivAt_id' _)).const_mul 2).fun_div (((hasDerivAt_id' _).const_mul 3).const_add 1) (by positivity)
  rw [hder.deriv]
  ring

/-- With the Boltzmann factor w set to 0, the deuterium expression for χ/χ₀ equals the Curie term y/9 plus the constant 16/9. -/
theorem deuterium_susceptibility_zeroth_order_is_curie_plus_constant (y : ℝ) (hy : 0 < y) :
    ((1 + 10 * 0) * y + 16 * (1 - 0)) / (9 * (1 + 2 * 0)) = y / 9 + 16 / 9 := by
  ring

end HyperfineLevelsOfHydrogenAndDeuterium
